import Mathlib

/-!
# Element balances and total amount in a mixture formed from 1 mol of COF₂

A closed vessel is charged with 1 mol of COF₂, which contains 1 mol of carbon, 1 mol of oxygen and 2 mol of fluorine atoms. It reacts to a gas mixture assumed to consist of five species: COF₂, CF₄, CO₂, CO and atomic F. All amounts are in mol. The two independent amounts, both taken as positive, are u for COF₂ and v for CF₄. The others are expressed through them: the amount of CO₂ is also v, the amount of CO is y = 1 − u − 2v, and the amount of atomic F is 2y. The symbol tot stands for 1 + 2y, the expression for the total amount of gas. The theorems check that these expressions satisfy the three element balances and add up to tot.
-/

open Real

namespace ElementBalancesAndTotalAmountIn

/-- With y = 1 − u − 2v, the carbon in COF₂ (u), CF₄ (v), CO₂ (v) and CO (y) adds up to 1 mol. -/
theorem carbon_balance (u v y : ℝ) (hu : 0 < u) (hv : 0 < v) (ey : y = 1 - u - 2 * v) :
    u + v + v + y = 1 := by
  subst ey
  ring

/-- With y = 1 − u − 2v, the oxygen in COF₂ (u), CO₂ (2v) and CO (y) adds up to 1 mol. -/
theorem oxygen_balance (u v y : ℝ) (hu : 0 < u) (hv : 0 < v) (ey : y = 1 - u - 2 * v) :
    u + 2 * v + y = 1 := by
  subst ey
  ring

/-- With y = 1 − u − 2v, the fluorine in COF₂ (2u), CF₄ (4v) and atomic F (2y) adds up to 2 mol. -/
theorem fluorine_balance (u v y : ℝ) (hu : 0 < u) (hv : 0 < v) (ey : y = 1 - u - 2 * v) :
    2 * u + 4 * v + 2 * y = 2 := by
  subst ey
  ring

/-- With y = 1 − u − 2v, the amounts of COF₂ (u), CF₄ (v), CO₂ (v), CO (y) and atomic F (2y) add up to tot = 1 + 2y. -/
theorem species_amounts_sum_to_total (u v y tot : ℝ) (hu : 0 < u) (hv : 0 < v) (ey : y = 1 - u - 2 * v)
    (etot : tot = 1 + 2 * y) :
    u + v + v + y + 2 * y = tot := by
  subst etot ey
  ring

end ElementBalancesAndTotalAmountIn
